# A closed unitary gauge change conjugates the Wilson loop and preserves its spectrum

A closed path in the Brillouin zone is described here by points numbered $0,1,\dots,N$, where $N$ labels the return to the starting point. The two ends therefore carry separate gauge matrices $U_0$ and $U_N$, and the closure of the gauge is an explicit condition, $U_N=U_0$. This labelling treats open and closed paths together and shows where closure enters.

For $m$ bands, let $M_0,\dots,M_{N-1}$ be $m\times m$ complex matrices, the links between successive points. They need not be unitary or even invertible. Define the partial products, or Wilson lines, by

$$W_0=1,\qquad W_{j+1}=W_jM_j,$$

so that $W_N=M_0M_1\cdots M_{N-1}$. Let $U_0,\dots,U_N$ be unitary and put $M'_j=U_j^\dagger M_jU_{j+1}$, with Wilson lines $W'_j$. If $U_N=U_0$, then $W'_N=U_0^\dagger W_NU_0$, and the characteristic polynomial and the trace of the loop are unchanged.

## Cancellation at the interior points

The transformation of the links comes from a change of band basis. Let the columns of $A_j$ represent the band states at point $j$, as cell-periodic functions or tight-binding coefficient vectors (full Bloch waves at different crystal momenta are orthogonal), and let $M_j=A_j^\dagger A_{j+1}$. Replacing each $A_j$ by $A_jU_j$ gives

$$(A_jU_j)^\dagger(A_{j+1}U_{j+1})=U_j^\dagger M_jU_{j+1}.$$

For an open line the claim is $W'_N=U_0^\dagger W_NU_N$. At $N=0$ it reads $1=U_0^\dagger U_0$. If it holds for $N$, then

$$W'_{N+1}=W'_NM'_N=U_0^\dagger W_N\,(U_NU_N^\dagger)\,M_NU_{N+1}=U_0^\dagger W_{N+1}U_{N+1}.$$

Setting $U_N=U_0$ turns this into conjugation by $U_0$. Hence

$$\det(x-W'_N)=\det\!\big(U_0^\dagger(x-W_N)U_0\big)=\det(x-W_N),$$

$$\operatorname{tr}W'_N=\operatorname{tr}(W_NU_0U_0^\dagger)=\operatorname{tr}W_N.$$

If $W_Nv=zv$, then $W'_NU_0^\dagger v=U_0^\dagger W_Nv=zU_0^\dagger v$. The eigenvalue stays, and the eigenvector is re-expressed in the new basis at point $0$.

For unitary links there is a converse. Suppose that $M_j$ and $M'_j$ are two given sets of unitary links with $W'_N=V^\dagger W_NV$ for some unitary $V$. Define

$$U_j=W_j^\dagger VW'_j.$$

Each $U_j$ is unitary, and $U_0=V$. At the other end,

$$U_N=W_N^\dagger V\,V^\dagger W_NV=V,$$

so the gauge closes. It also carries the old links to the new ones:

$$U_j^\dagger M_jU_{j+1}
=W_j'^\dagger V^\dagger W_j\,(M_jM_j^\dagger)\,W_j^\dagger V\,W'_jM'_j=M'_j.$$

Unitarity of the links matters here. The one-band links $(1,\tfrac14)$ and $(\tfrac12,\tfrac12)$ have the same product, but a unitary gauge preserves the modulus of each one-band link and so cannot relate them.

## A two-band loop with a singular link

Take $N=2$ and

$$M_0=\begin{pmatrix}1&0\\0&\tfrac12\end{pmatrix},\quad
M_1=\frac12\begin{pmatrix}1&1\\1&1\end{pmatrix},\quad
W_2=\begin{pmatrix}\tfrac12&\tfrac12\\ \tfrac14&\tfrac14\end{pmatrix}.$$

The trace is $\tfrac34$ and the determinant is $0$, so the eigenvalues are $\tfrac34$ and $0$. The links are chosen freely to show the algebra; overlaps on a two-link loop with $A_2=A_0$ would satisfy $M_1=M_0^\dagger$. Choose the closed gauge

$$U_0=U_2=\begin{pmatrix}0&1\\1&0\end{pmatrix},\qquad U_1=\begin{pmatrix}1&0\\0&i\end{pmatrix}.$$

The new links and their product are

$$M'_0=\begin{pmatrix}0&\tfrac i2\\1&0\end{pmatrix},\quad
M'_1=\frac12\begin{pmatrix}1&1\\-i&-i\end{pmatrix},\quad
W'_2=\begin{pmatrix}\tfrac14&\tfrac14\\ \tfrac12&\tfrac12\end{pmatrix}.$$

Both links have changed, and the factor $i$ has disappeared from the product. The eigenvalues are still $\tfrac34$ and $0$. The normalised eigenvector for $\tfrac34$ has gone from $(2,1)/\sqrt5$ to $(1,2)/\sqrt5$, as $U_0^\dagger$ prescribes.

## The last overlap in a band-structure code

A numerical diagonaliser returns eigenvectors with arbitrary phases, and with arbitrary mixing inside a degenerate level. For an isolated group of bands in a non-interacting model on a finite mesh, the result makes the Wilson-loop eigenvalues independent of those choices, provided that the two ends of the path share one choice.

In practice, the code stores the frame $A_0$ and uses it again in the last overlap. If the path crosses the zone by a reciprocal lattice vector $G$ and the columns are cell-periodic functions, the stored frame is first multiplied by $e^{-iG\cdot r}$. For tight-binding coefficients, the component of an orbital at position $\tau$ in the cell is multiplied by $e^{-iG\cdot\tau}$ if the Bloch sums carry the phases $e^{ik\cdot(R+\tau)}$, with $R$ a lattice vector, and is left as it is if they carry $e^{ik\cdot R}$. A fresh diagonalisation at point $N$ can introduce a $U_N$ that differs from $U_0$. A direct check is to multiply the stored frames by random unitaries, rebuild all overlaps, and compare the loop eigenvalues.

## Frames and link matrices in Lean

The finite index type `n` labels the bands, and `p` labels the components of a state in a finite orthonormal basis.

```lean
import Mathlib

open Matrix

namespace WilsonLoopGauge

variable {n p : Type*} [Fintype n] [Fintype p]
```

A frame `A j` is a rectangular matrix with one column per band. Frames, links and gauges are all sequences over ℕ, although a path with $N$ links uses only finitely many entries.

```lean
/-- The overlap matrix of the Bloch frames at neighbouring points `j` and `j + 1`; the columns of
`A j` are the band states at point `j`. -/
def overlap (A : ℕ → Matrix p n ℂ) (j : ℕ) : Matrix n n ℂ :=
  (A j)ᴴ * A (j + 1)
```

The symbol `ᴴ` denotes the conjugate transpose. The gauge action is defined for any square links, whether or not they come from frames.

```lean
/-- The action of a gauge `U` on link matrices: `M j` becomes `(U j)† M j U (j + 1)`. -/
def gaugeTransform (U M : ℕ → Matrix n n ℂ) (j : ℕ) : Matrix n n ℂ :=
  (U j)ᴴ * M j * U (j + 1)
```

The next theorem connects the two definitions. It needs neither orthonormal columns nor unitary `U j`; expanding the adjoint of a product and regrouping the factors is enough.

```lean
/-- Mixing the bands at each point by a matrix `U j` changes the overlap matrices by the gauge
action on links. -/
theorem overlap_gauge (A : ℕ → Matrix p n ℂ) (U : ℕ → Matrix n n ℂ) (j : ℕ) :
    overlap (fun i => A i * U i) j = gaugeTransform U (overlap A) j := by
  simp only [overlap, gaugeTransform, Matrix.conjTranspose_mul, Matrix.mul_assoc]
```

## Ordered products and open lines

The recursion appends each new link on the right, which fixes the order $M_0M_1\cdots M_{N-1}$. The empty line is the identity.

```lean
variable [DecidableEq n]

/-- The Wilson line: the ordered product `M 0 * M 1 * ... * M (N - 1)` of the first `N` links. -/
def wilsonLine (M : ℕ → Matrix n n ℂ) : ℕ → Matrix n n ℂ
  | 0 => 1
  | N + 1 => wilsonLine M N * M N
```

Membership in `Matrix.unitaryGroup n ℂ` says that a gauge matrix is unitary; physically, the change of basis preserves the orthonormality of the band states. The assumption `hU` covers the points $0$ to $N$ only, and nothing is asked of the links.

The proof is the induction given above. In the `calc` block, the first line inserts the induction hypothesis, the second brings `U N * (U N)ᴴ` together, and the third replaces that product by the identity.

```lean
/-- Under a unitary gauge an open Wilson line changes only through the gauge at its two ends. -/
theorem wilsonLine_covariant (U M : ℕ → Matrix n n ℂ) (N : ℕ)
    (hU : ∀ j ≤ N, U j ∈ Matrix.unitaryGroup n ℂ) :
    wilsonLine (gaugeTransform U M) N = (U 0)ᴴ * wilsonLine M N * U N := by
  induction N with
  | zero =>
    have h : (U 0)ᴴ * U 0 = 1 := Matrix.mem_unitaryGroup_iff'.mp (hU 0 le_rfl)
    simp only [wilsonLine, Matrix.mul_one, h]
  | succ N ih =>
    have h : U N * (U N)ᴴ = 1 := Matrix.mem_unitaryGroup_iff.mp (hU N (Nat.le_succ N))
    have ih' := ih (fun j hj => hU j (Nat.le_succ_of_le hj))
    -- the gauge at the interior point `N` cancels
    calc wilsonLine (gaugeTransform U M) (N + 1)
        = ((U 0)ᴴ * wilsonLine M N * U N) * ((U N)ᴴ * M N * U (N + 1)) := by
          rw [← ih']; rfl
      _ = (U 0)ᴴ * wilsonLine M N * (U N * (U N)ᴴ) * M N * U (N + 1) := by
          simp only [Matrix.mul_assoc]
      _ = (U 0)ᴴ * wilsonLine M (N + 1) * U (N + 1) := by
          rw [h, Matrix.mul_one]
          simp only [wilsonLine, Matrix.mul_assoc]
```

## Invariants and eigenvectors of the closed loop

The hypothesis `hclosed` is the condition $U_N=U_0$. The conclusion has three parts: conjugation by `U 0`, equality of characteristic polynomials, and equality of traces. Closure is imposed on the gauge alone. The theorem does not ask that the links come from a closed set of frames; that is supplied by the physical application. It concerns a fixed discrete path and says nothing about the limit of a fine mesh.

The first part rewrites the open-line result with `hclosed`. For the other two, Lean moves the final `U 0` to the front, using $\operatorname{charpoly}(AB)=\operatorname{charpoly}(BA)$ and the cyclicity of the trace, and then cancels `U 0 * (U 0)ᴴ`.

```lean
/-- Under a unitary gauge that closes, `U N = U 0`, the Wilson loop is conjugated by `U 0`, and its
characteristic polynomial and trace do not change. -/
theorem wilsonLoop_gauge_invariant (U M : ℕ → Matrix n n ℂ) (N : ℕ)
    (hU : ∀ j ≤ N, U j ∈ Matrix.unitaryGroup n ℂ) (hclosed : U N = U 0) :
    wilsonLine (gaugeTransform U M) N = (U 0)ᴴ * wilsonLine M N * U 0 ∧
    (wilsonLine (gaugeTransform U M) N).charpoly = (wilsonLine M N).charpoly ∧
    (wilsonLine (gaugeTransform U M) N).trace = (wilsonLine M N).trace := by
  have h : U 0 * (U 0)ᴴ = 1 := Matrix.mem_unitaryGroup_iff.mp (hU 0 (Nat.zero_le N))
  have hW := wilsonLine_covariant U M N hU
  rw [hclosed] at hW
  refine ⟨hW, ?_, ?_⟩
  · rw [hW, Matrix.charpoly_mul_comm, ← Matrix.mul_assoc, h, Matrix.one_mul]
  · rw [hW, Matrix.trace_mul_comm, ← Matrix.mul_assoc, h, Matrix.one_mul]
```

The eigenvector statement is written as an equation, with `*ᵥ` for a matrix acting on a vector. It also admits $v=0$; for a true eigenvector, $U_0^\dagger v$ is nonzero because $U_0$ is unitary. The rewriting substitutes the conjugated loop, cancels the inner pair of gauge matrices and applies `hv`.

```lean
/-- If `W v = z v` for the Wilson loop `W`, then after a closed unitary gauge transformation the
vector `(U 0)† v` satisfies the same equation for the new loop, with the same `z`. -/
theorem wilsonLoop_eigenvector (U M : ℕ → Matrix n n ℂ) (N : ℕ)
    (hU : ∀ j ≤ N, U j ∈ Matrix.unitaryGroup n ℂ) (hclosed : U N = U 0)
    (v : n → ℂ) (z : ℂ) (hv : wilsonLine M N *ᵥ v = z • v) :
    wilsonLine (gaugeTransform U M) N *ᵥ ((U 0)ᴴ *ᵥ v) = z • ((U 0)ᴴ *ᵥ v) := by
  have h : U 0 * (U 0)ᴴ = 1 := Matrix.mem_unitaryGroup_iff.mp (hU 0 (Nat.zero_le N))
  rw [(wilsonLoop_gauge_invariant U M N hU hclosed).1, Matrix.mulVec_mulVec,
    Matrix.mul_assoc, h, Matrix.mul_one, ← Matrix.mulVec_mulVec, hv, Matrix.mulVec_smul]
```

## A sign change from an open gauge

A single identity link shows what can happen without closure. The gauge is $1$ at point $0$ and $-1$ at point $1$, so both matrices are unitary but they differ.

```lean
/-- A two-band gauge that does not close: the identity at point `0` and minus the identity at all
later points. -/
def flipGauge (j : ℕ) : Matrix (Fin 2) (Fin 2) ℂ := if j = 0 then 1 else -1
```

The transformed link is $1\cdot1\cdot(-1)=-1$. For two bands, the trace therefore changes from $2$ to $-2$. The theorem records this together with the unitarity of the gauge, and the proof evaluates the matrices directly.

```lean
/-- Without closure the trace can change: the unitary gauge `flipGauge` changes the trace of a
single identity link from `2` to `-2`. -/
theorem open_gauge_changes_trace :
    (∀ j, flipGauge j ∈ Matrix.unitaryGroup (Fin 2) ℂ) ∧
    (wilsonLine (fun _ => (1 : Matrix (Fin 2) (Fin 2) ℂ)) 1).trace = 2 ∧
    (wilsonLine (gaugeTransform flipGauge (fun _ => 1)) 1).trace = -2 := by
  refine ⟨fun j => ?_, ?_, ?_⟩
  · unfold flipGauge
    split_ifs
    · exact one_mem _
    · exact Matrix.mem_unitaryGroup_iff.mpr (by simp)
  · simp [wilsonLine]
  · simp [wilsonLine, gaugeTransform, flipGauge]
```

## Unitary links with conjugate loops

Two lemmas prepare the equivalence that contains the converse. The first says that a line of $N$ links ignores all later entries of the sequence. This is needed because the two sets of links are compared only for $j<N$.

```lean
/-- The Wilson line of `N` links depends on these links only. -/
theorem wilsonLine_congr (M M' : ℕ → Matrix n n ℂ) (N : ℕ) (h : ∀ j < N, M' j = M j) :
    wilsonLine M' N = wilsonLine M N := by
  induction N with
  | zero => rfl
  | succ N ih =>
    simp only [wilsonLine]
    rw [ih (fun j hj => h j (Nat.lt_succ_of_lt hj)), h N (Nat.lt_succ_self N)]
```

The second says that a product of unitary links is unitary. Both are proved by induction on the number of links.

```lean
/-- A Wilson line of unitary links is unitary. -/
theorem wilsonLine_unitary (M : ℕ → Matrix n n ℂ) (N : ℕ)
    (h : ∀ j < N, M j ∈ Matrix.unitaryGroup n ℂ) :
    wilsonLine M N ∈ Matrix.unitaryGroup n ℂ := by
  induction N with
  | zero => exact one_mem _
  | succ N ih =>
    exact mul_mem (ih (fun j hj => h j (Nat.lt_succ_of_lt hj))) (h N (Nat.lt_succ_self N))
```

Raw overlap matrices on a finite mesh are generally not unitary, so `hM` and `hM'` describe idealised parallel-transport links, or overlaps that have been replaced by unitary matrices. Under these hypotheses, the equivalence says that conjugacy of the loops by a unitary matrix is the full condition for a closed gauge transformation between the two sets of links.

In the forward direction, `U 0` serves as the conjugating matrix $V$. In the reverse direction, the proof supplies $U_j=W_j^\dagger VW'_j$ and has three things to check. Unitarity follows from closure of the unitary group under adjoints and products. The equality `hN` shows that the gauge returns to `V`. The last `calc` block expands the transformed link and cancels the unitary pairs from the inside outwards, starting with `M j * (M j)ᴴ`, until only `M' j` remains.

```lean
/-- Two sets of `N` unitary links are related by a closed unitary gauge transformation exactly when
their Wilson loops are conjugate by a unitary matrix. -/
theorem gauge_equivalent_iff (M M' : ℕ → Matrix n n ℂ) (N : ℕ)
    (hM : ∀ j < N, M j ∈ Matrix.unitaryGroup n ℂ)
    (hM' : ∀ j < N, M' j ∈ Matrix.unitaryGroup n ℂ) :
    (∃ U : ℕ → Matrix n n ℂ, (∀ j ≤ N, U j ∈ Matrix.unitaryGroup n ℂ) ∧ U N = U 0 ∧
      ∀ j < N, M' j = gaugeTransform U M j) ↔
    ∃ V ∈ Matrix.unitaryGroup n ℂ, wilsonLine M' N = Vᴴ * wilsonLine M N * V := by
  constructor
  · rintro ⟨U, hU, hclosed, hlink⟩
    refine ⟨U 0, hU 0 (Nat.zero_le N), ?_⟩
    rw [wilsonLine_congr _ _ N hlink]
    exact (wilsonLoop_gauge_invariant U M N hU hclosed).1
  · rintro ⟨V, hV, hW⟩
    have hP : ∀ j ≤ N, wilsonLine M j ∈ Matrix.unitaryGroup n ℂ := fun j hj =>
      wilsonLine_unitary M j (fun i hi => hM i (lt_of_lt_of_le hi hj))
    have hQ : ∀ j ≤ N, wilsonLine M' j ∈ Matrix.unitaryGroup n ℂ := fun j hj =>
      wilsonLine_unitary M' j (fun i hi => hM' i (lt_of_lt_of_le hi hj))
    have hV1 : V * Vᴴ = 1 := Matrix.mem_unitaryGroup_iff.mp hV
    have hV2 : Vᴴ * V = 1 := Matrix.mem_unitaryGroup_iff'.mp hV
    -- transport back along the old links, apply `V`, transport forward along the new links
    refine ⟨fun j => (wilsonLine M j)ᴴ * V * wilsonLine M' j, fun j hj => ?_, ?_, fun j hj => ?_⟩
    · have hs : (wilsonLine M j)ᴴ ∈ Matrix.unitaryGroup n ℂ := by
        rw [Matrix.mem_unitaryGroup_iff, Matrix.star_eq_conjTranspose,
          Matrix.conjTranspose_conjTranspose]
        exact Matrix.mem_unitaryGroup_iff'.mp (hP j hj)
      exact mul_mem (mul_mem hs hV) (hQ j hj)
    · -- the gauge returns to `V` after one turn
      have h : (wilsonLine M N)ᴴ * wilsonLine M N = 1 :=
        Matrix.mem_unitaryGroup_iff'.mp (hP N le_rfl)
      have hN : (wilsonLine M N)ᴴ * V * wilsonLine M' N = V := by
        calc (wilsonLine M N)ᴴ * V * wilsonLine M' N
            = (wilsonLine M N)ᴴ * (V * Vᴴ) * wilsonLine M N * V := by
              rw [hW]; simp only [Matrix.mul_assoc]
          _ = V := by rw [hV1, Matrix.mul_one, h, Matrix.one_mul]
      simpa [wilsonLine] using hN
    · have hA : M j * (M j)ᴴ = 1 := Matrix.mem_unitaryGroup_iff.mp (hM j hj)
      have h1 : wilsonLine M j * (wilsonLine M j)ᴴ = 1 :=
        Matrix.mem_unitaryGroup_iff.mp (hP j hj.le)
      have h2 : (wilsonLine M' j)ᴴ * wilsonLine M' j = 1 :=
        Matrix.mem_unitaryGroup_iff'.mp (hQ j hj.le)
      symm
      calc gaugeTransform (fun j => (wilsonLine M j)ᴴ * V * wilsonLine M' j) M j
          = (wilsonLine M' j)ᴴ * (Vᴴ * (wilsonLine M j * (M j * (M j)ᴴ) * (wilsonLine M j)ᴴ) * V)
              * wilsonLine M' j * M' j := by
            simp only [gaugeTransform, wilsonLine, Matrix.conjTranspose_mul,
              Matrix.conjTranspose_conjTranspose, Matrix.mul_assoc]
        _ = M' j := by
            rw [hA, Matrix.mul_one, h1, Matrix.mul_one, hV2, Matrix.mul_one, h2, Matrix.one_mul]

end WilsonLoopGauge
```

```lean
#print axioms WilsonLoopGauge.wilsonLoop_gauge_invariant
#print axioms WilsonLoopGauge.wilsonLoop_eigenvector
#print axioms WilsonLoopGauge.open_gauge_changes_trace
#print axioms WilsonLoopGauge.gauge_equivalent_iff
```

```
'WilsonLoopGauge.wilsonLoop_gauge_invariant' depends on axioms: [propext, Classical.choice, Quot.sound]
'WilsonLoopGauge.wilsonLoop_eigenvector' depends on axioms: [propext, Classical.choice, Quot.sound]
'WilsonLoopGauge.open_gauge_changes_trace' depends on axioms: [propext, Classical.choice, Quot.sound]
'WilsonLoopGauge.gauge_equivalent_iff' depends on axioms: [propext, Classical.choice, Quot.sound]
```
